import Mathlib

/-!
# Fowler–Guggenheim isotherm: slope at half coverage and heat of adsorption

A gas such as hydrogen adsorbs on a metal surface with equivalent sites, at most one particle per site. Each molecule yields nn adsorbed particles (2 for hydrogen, which splits into atoms, 1 for a gas that adsorbs intact). Occupied neighbouring sites interact, and the particles are taken to be randomly mixed. The premise is the resulting isotherm, ln(bP)/nn = ln(th/(1 − th)) + g·th, with pressure P, adsorption coefficient b and coverage th, the fraction of occupied sites. Here g = zw/tau, where tau = kT is the thermal energy and zw is the number of nearest neighbours of a site times the interaction energy per neighbouring pair, negative for attraction. The heat of adsorption per gas molecule at zero coverage, qz, is taken as independent of temperature, so that ln b is qz/tau plus a constant.
-/

open Real

namespace FowlerGuggenheimIsothermSlopeAtHalf

/-- At half coverage, the derivative of ln(th/(1 − th)) + g·th with respect to the coverage th, at fixed g, is 4 + g. -/
theorem isotherm_slope_at_half_coverage (g : ℝ) :
    deriv (fun th ↦ log (th / (1 - th)) + g * th) (1 / 2) = 4 + g := by
  have hder : HasDerivAt (fun th ↦ log (th / (1 - th)) + g * th) _ (1 / 2) :=
    (((hasDerivAt_id' _).fun_div ((hasDerivAt_id' _).const_sub 1) (by positivity)).log (by positivity)).fun_add ((hasDerivAt_id' _).const_mul g)
  rw [hder.deriv]
  ring

/-- The isosteric heat per gas molecule, tau² times the derivative of ln P with respect to tau at fixed coverage, is qz − nn·zw·th. -/
theorem isosteric_heat_linear_in_coverage (th tau nn qz zw : ℝ) (hth : 0 < th) (htau : 0 < tau) (hnn : 0 < nn) (hqz : 0 < qz)
    (hne : 1 - th ≠ 0) :
    tau ^ 2 * deriv (fun tau ↦ nn * (log (th / (1 - th)) + zw * th / tau) - qz / tau) tau = qz - nn * zw * th := by
  have hder : HasDerivAt (fun tau ↦ nn * (log (th / (1 - th)) + zw * th / tau) - qz / tau) _ tau :=
    ((((hasDerivAt_const _ (zw * th)).fun_div (hasDerivAt_id' _) (by positivity)).const_add (log (th / (1 - th)))).const_mul nn).fun_sub ((hasDerivAt_const _ qz).fun_div (hasDerivAt_id' _) (by positivity))
  rw [hder.deriv]
  field_simp
  ring

end FowlerGuggenheimIsothermSlopeAtHalf
